import Mathlib

/-!
# Extrapolating a vibronic coupling constant from early population decay

In a model of the water cation, two diabatic electronic states are coupled by λQ, where Q is the dimensionless antisymmetric stretch coordinate. The ion starts in the upper state with the nuclei in the harmonic vibrational ground state. That state's population P(t) is even in the time t and begins as 1 − λ²t²/(2ħ²). Hence y(t) = 2ħ²[1 − P(t)]/t² has the expansion λ² + β₁t² + β₂t⁴ + β₃t⁶ + …, truncated here after the t⁶ term. Weighted sums of y at the times τ, 2τ and 3τ serve as estimates of λ².

In the theorems, l0 is the coupling magnitude |λ|, ta is the time step τ, and b1, b2, b3 are the coefficients β₁, β₂, β₃ of t², t⁴, t⁶ in y. The statements take all five as positive, although the algebra does not use these signs.
-/

open Real

namespace ExtrapolatingAVibronicCouplingConstantFrom

/-- For y truncated after t⁶, the estimate (4/3)y(τ) − (1/3)y(2τ) equals λ² − 4β₂τ⁴ − 20β₃τ⁶, with no β₁ term. -/
theorem two_reading_estimate_cancels_quadratic_term (l0 ta b1 b2 b3 : ℝ) (hl0 : 0 < l0) (hta : 0 < ta) (hb1 : 0 < b1) (hb2 : 0 < b2)
    (hb3 : 0 < b3) :
    4 * (l0 ^ 2 + b1 * ta ^ 2 + b2 * ta ^ 4 + b3 * ta ^ 6) / 3 - (l0 ^ 2 + b1 * (2 * ta) ^ 2 + b2 * (2 * ta) ^ 4 + b3 * (2 * ta) ^ 6) / 3 = l0 ^ 2 - 4 * b2 * ta ^ 4 - 20 * b3 * ta ^ 6 := by
  ring

/-- For y truncated after t⁶, the estimate (3/2)y(τ) − (3/5)y(2τ) + (1/10)y(3τ) equals λ² + 36β₃τ⁶, with no β₁ or β₂ term. -/
theorem three_reading_estimate_cancels_quadratic_and_quartic_terms (l0 ta b1 b2 b3 : ℝ) (hl0 : 0 < l0) (hta : 0 < ta) (hb1 : 0 < b1) (hb2 : 0 < b2)
    (hb3 : 0 < b3) :
    3 * (l0 ^ 2 + b1 * ta ^ 2 + b2 * ta ^ 4 + b3 * ta ^ 6) / 2 - 3 * (l0 ^ 2 + b1 * (2 * ta) ^ 2 + b2 * (2 * ta) ^ 4 + b3 * (2 * ta) ^ 6) / 5 + (l0 ^ 2 + b1 * (3 * ta) ^ 2 + b2 * (3 * ta) ^ 4 + b3 * (3 * ta) ^ 6) / 10 = l0 ^ 2 + 36 * b3 * ta ^ 6 := by
  ring

end ExtrapolatingAVibronicCouplingConstantFrom
